import Mathlib

/-!
# Radial surface stress under a Hertzian contact pressure

A ball presses on an isotropic elastic half-space with Poisson ratio nu. Within the contact radius a, the pressure at distance r from the centre is Hertzian: p = p₀t, where p₀ is the peak pressure and t = √(1 − r²/a²). The load inside radius r is N = 2πa²p₀(1 − t³)/3. With tension positive, the radial surface stress due to the pressure alone is taken as given:

σᵣ = −p + (1 − 2·nu)N/(2πr²),

which follows from Boussinesq's point-force solution and Hooke's law. The symbol k stands for (1 − 2·nu)/3. The theorems are algebraic evaluations of this expression at the contact edge and inside the contact. Lengths are in units of a and stresses in units of p₀, so the edge is r = 1 and, within the contact, r² = 1 − t².
-/

open Real

namespace RadialSurfaceStressUnderAHertzian

/-- For nu > 0, the expression for the radial stress σᵣ/p₀ due to the pressure equals (1 − 2·nu)/3 at the contact edge r = a. -/
theorem radial_stress_at_contact_edge (nu : ℝ) (hnu : 0 < nu) :
    (-√(1 - 1 ^ 2)) + (1 - 2 * nu) * (2 * π * (1 - (√(1 - 1 ^ 2)) ^ 3) / 3) / (2 * π * 1 ^ 2) = (1 - 2 * nu) / 3 := by
  field_simp
  ring

/-- For t > 0, t² ≠ 1 and k > 0, the expression k(1 − t³)/(1 − t²) − t for the radial stress σᵣ/p₀ inside the contact, away from its centre, equals k − t[1 + (1 − k)t]/(1 + t). -/
theorem radial_stress_inside_contact (t k : ℝ) (ht : 0 < t) (hk : 0 < k) (hne : 1 - t ^ 2 ≠ 0) :
    k * (1 - t ^ 3) / (1 - t ^ 2) - t = k - t * (1 + (1 - k) * t) / (1 + t) := by
  field_simp
  ring

end RadialSurfaceStressUnderAHertzian
